# If H and C commute, a nondegenerate ground state of H + VC has an eigenvalue of C as its fragment population

A degenerate ground level contains many ground states, so "the ground state at multiplier V" need not be a function of V. Being a ground state is therefore treated here as a property of a vector ψ together with an energy E, and nondegeneracy is a separate hypothesis.

States are vectors in a finite-dimensional complex space, whose basis is orthonormal and may consist of one-electron states, or of many-electron states that all have the same total number of electrons. H is the Hamiltonian, C the electron number of a fragment, and V the real multiplier that enforces a population constraint. The inner product is ⟨φ,χ⟩ = Σᵢ φᵢ* χᵢ, written `star φ ⬝ᵥ χ` in Lean, and `*ᵥ` applies a matrix to a vector.

```lean
import Mathlib

open Matrix
open scoped ComplexOrder

namespace FractionalFragmentTargets

noncomputable section

variable {n : Type*} [Fintype n] [DecidableEq n]
```

The population is ⟨C⟩ = ⟨ψ,Cψ⟩, or `expect C ψ`.

```lean
/-- The expectation value `⟨ψ, A ψ⟩`, for a unit vector `ψ`. -/
def expect (A : Matrix n n ℂ) (ψ : n → ℂ) : ℂ := star ψ ⬝ᵥ A *ᵥ ψ

/-- The constrained Hamiltonian `H + V C` with real multiplier `V`. -/
def constrained (H C : Matrix n n ℂ) (V : ℝ) : Matrix n n ℂ := H + (V : ℂ) • C
```

A ground state satisfies three conditions: `unit` is ⟨ψ,ψ⟩ = 1, `eig` is (H + VC)ψ = Eψ, and `lowest` says that H + VC − E is positive semidefinite. The last includes Hermiticity of H + VC.

```lean
/-- `ψ` is a normalised ground state of `A` with energy `E`: it is an eigenvector,
and `A - E` is positive semidefinite. -/
structure IsGroundState (A : Matrix n n ℂ) (E : ℝ) (ψ : n → ℂ) : Prop where
  unit : star ψ ⬝ᵥ ψ = 1
  eig : A *ᵥ ψ = (E : ℂ) • ψ
  lowest : (A - (E : ℂ) • (1 : Matrix n n ℂ)).PosSemidef

/-- Every solution of `A φ = E φ` is a multiple of `ψ`. -/
def IsNondegenerate (A : Matrix n n ℂ) (E : ℝ) (ψ : n → ℂ) : Prop :=
  ∀ φ : n → ℂ, A *ᵥ φ = (E : ℂ) • φ → ∃ c : ℂ, φ = c • ψ

/-- `t` is an eigenvalue of `C`. -/
def IsEigenvalue (C : Matrix n n ℂ) (t : ℂ) : Prop :=
  ∃ φ : n → ℂ, φ ≠ 0 ∧ C *ᵥ φ = t • φ
```

Nothing forces C to have integer eigenvalues. An electron count on a fixed set of orthonormal orbitals has them, and then "not an eigenvalue" includes every fractional target.

## Normalisation makes ⟨C⟩ a population

If Aψ = cψ, then

⟨ψ,Aψ⟩ = c⟨ψ,ψ⟩ = c.

The last equality uses the unit norm, which is `hψ` in the lemma. For a vector of norm 2 the expression would give 4c, which need not be an eigenvalue.

```lean
omit [DecidableEq n] in
/-- In a normalised eigenvector the expectation value is the eigenvalue. -/
theorem expect_of_eigen {A : Matrix n n ℂ} {ψ : n → ℂ} {c : ℂ}
    (h : A *ᵥ ψ = c • ψ) (hψ : star ψ ⬝ᵥ ψ = 1) : expect A ψ = c := by
  rw [expect, h, dotProduct_smul, hψ, smul_eq_mul, mul_one]
```

## Commutation means that the fragment keeps its electron number

HC = CH says that H does not change the number of electrons on the fragment. Repulsion between the fragment and its surroundings is allowed if it respects this, and so is a term that swaps an electron of one for an electron of the other. Since C also commutes with VC, (H + VC)ψ = Eψ gives

(H + VC)(Cψ) = C(H + VC)ψ = E(Cψ).

Thus C maps each energy eigenspace into itself. In the proof, `hc` is the commutation of C with H + VC, and the final rewrite is the line above.

```lean
/-- If `H` and `C` commute, `C` maps each energy eigenspace of `H + V C` into itself. -/
theorem fragment_preserves_level {H C : Matrix n n ℂ} (hHC : Commute H C) {V E : ℝ}
    {ψ : n → ℂ} (h : constrained H C V *ᵥ ψ = (E : ℂ) • ψ) :
    constrained H C V *ᵥ (C *ᵥ ψ) = (E : ℂ) • (C *ᵥ ψ) := by
  have hc : constrained H C V * C = C * constrained H C V := by
    unfold constrained
    rw [add_mul, mul_add, hHC.eq, smul_mul_assoc, mul_smul_comm]
  rw [mulVec_mulVec, hc, ← mulVec_mulVec, h, mulVec_smul]
```

With no condition relating H and C, the population can be fractional. One electron on two sites of equal energy, coupled by an off-diagonal matrix element −1 of H, has at V = 0 the nondegenerate ground state (1,1)/√2, with population 1/2 on the first site.

## Nondegeneracy leaves C no other direction

Nondegeneracy means that the level contains one physical state, up to a complex factor. By the previous step Cψ lies in the level of ψ, so Cψ = cψ for some c. Normalisation gives c = ⟨C⟩, hence

Cψ = ⟨C⟩ψ.

As ψ ≠ 0, ⟨C⟩ is an eigenvalue of C. The Lean proof obtains c by applying `hnd` to Cψ and identifies it with `expect_of_eigen`. It never uses `lowest`, so the same argument applies to a nondegenerate excited level.

```lean
/-- If `H` and `C` commute and `H + V C` has a nondegenerate ground state `ψ`, then `ψ` is an
eigenvector of `C`, and `⟨ψ, C ψ⟩` is its eigenvalue. -/
theorem nondegenerate_population {H C : Matrix n n ℂ} (hHC : Commute H C) {V E : ℝ}
    {ψ : n → ℂ} (g : IsGroundState (constrained H C V) E ψ)
    (hnd : IsNondegenerate (constrained H C V) E ψ) :
    C *ᵥ ψ = expect C ψ • ψ ∧ IsEigenvalue C (expect C ψ) := by
  obtain ⟨c, hc⟩ := hnd _ (fragment_preserves_level hHC g.eig)
  have h : C *ᵥ ψ = expect C ψ • ψ := by
    rw [expect_of_eigen hc g.unit]
    exact hc
  refine ⟨h, ψ, ?_, h⟩
  intro h0
  simpa [h0] using g.unit
```

## A target that is not an eigenvalue exposes a second state

Let H and C commute, and suppose that a ground state ψ of H + VC has a population that is not an eigenvalue of C. Define

χ = Cψ − ⟨C⟩ψ.

This vector is nonzero, since χ = 0 would make ⟨C⟩ an eigenvalue. It is orthogonal to ψ, because ⟨ψ,χ⟩ = ⟨C⟩ − ⟨C⟩ = 0, and it has energy E, because both of its terms do. A nonzero vector orthogonal to ψ is not a multiple of ψ, so the level is degenerate. The three parts of the theorem are these three properties, proved in this order.

```lean
/-- Let `H` and `C` commute. If a ground state `ψ` of `H + V C` has a population `⟨C⟩` that is
not an eigenvalue of `C`, then `C ψ - ⟨C⟩ ψ` is a nonzero vector orthogonal to `ψ` with the
same energy. -/
theorem fractional_target_degenerate {H C : Matrix n n ℂ} (hHC : Commute H C) {V E : ℝ}
    {ψ : n → ℂ} (g : IsGroundState (constrained H C V) E ψ)
    (hfrac : ¬ IsEigenvalue C (expect C ψ)) :
    C *ᵥ ψ - expect C ψ • ψ ≠ 0 ∧ star ψ ⬝ᵥ (C *ᵥ ψ - expect C ψ • ψ) = 0 ∧
      constrained H C V *ᵥ (C *ᵥ ψ - expect C ψ • ψ)
        = (E : ℂ) • (C *ᵥ ψ - expect C ψ • ψ) := by
  refine ⟨fun h => hfrac ⟨ψ, ?_, sub_eq_zero.mp h⟩, ?_, ?_⟩
  · intro h0
    simpa [h0] using g.unit
  · rw [dotProduct_sub, dotProduct_smul, g.unit, smul_eq_mul, mul_one, expect, sub_self]
  · rw [mulVec_sub, mulVec_smul, fragment_preserves_level hHC g.eig, g.eig, smul_sub,
      smul_comm]
```

If the population is an eigenvalue, χ may vanish, and the construction then says nothing about degeneracy.

For constrained calculations this means the following. If H commutes with C, so that the electron number of the fragment is conserved, and C has integer eigenvalues, then a pure ground state of H + VC can meet a fractional target only where its level is degenerate.

## Lowest energy fixes the multiplier

The condition `lowest` supplies the variational principle. For a unit vector φ with mean energy e,

⟨φ,(A − E)φ⟩ = e − E ≥ 0,

and if this is zero, positive semidefiniteness gives (A − E)φ = 0. In Lean, `key` is the equality, and the two halves follow from the nonnegativity and zero criteria for positive semidefinite matrices.

```lean
/-- Variational principle: a unit vector with real mean energy `e` has `E ≤ e`, where `E` is the
ground-state energy, and if `e = E` it is an eigenvector with energy `E`. -/
theorem variational {A : Matrix n n ℂ} {E e : ℝ} {ψ φ : n → ℂ} (g : IsGroundState A E ψ)
    (hφ : star φ ⬝ᵥ φ = 1) (he : expect A φ = (e : ℂ)) :
    E ≤ e ∧ (e = E → A *ᵥ φ = (E : ℂ) • φ) := by
  have key : star φ ⬝ᵥ (A - (E : ℂ) • (1 : Matrix n n ℂ)) *ᵥ φ = ((e - E : ℝ) : ℂ) := by
    rw [sub_mulVec, smul_mulVec, one_mulVec, dotProduct_sub, dotProduct_smul, hφ]
    change expect A φ - _ = _
    rw [he]
    simp
  constructor
  · have h := g.lowest.dotProduct_mulVec_nonneg φ
    rw [key] at h
    have h' : (0 : ℝ) ≤ e - E := by exact_mod_cast h
    linarith
  · intro h
    have h0 := (g.lowest.dotProduct_mulVec_zero_iff φ).mp (by rw [key, h]; simp)
    rw [sub_mulVec, smul_mulVec, one_mulVec] at h0
    exact sub_eq_zero.mp h0
```

Let ψ₁ and ψ₂ be ground states at V₁ and V₂, with energies E₁ and E₂ and the same population t. Using each as a trial state for the other multiplier gives

E₂ ≤ E₁ + (V₂ − V₁)t,
E₁ ≤ E₂ + (V₁ − V₂)t.

Together these force equality, so ψ₁ is also an eigenvector of H + V₂C with energy E₂. Subtracting its two eigenvalue equations leaves

(V₂ − V₁)(Cψ₁ − tψ₁) = 0.

If t is not an eigenvalue of C, then V₁ = V₂. The trial energies are `x₁` and `x₂`, and the last equation is `k`. Commutation is not assumed here.

```lean
/-- A real target that is not an eigenvalue of `C` is met by ground states of `H + V C` at no
more than one multiplier `V`. -/
theorem fractional_multiplier_unique {H C : Matrix n n ℂ} {V₁ V₂ E₁ E₂ t : ℝ}
    {ψ₁ ψ₂ : n → ℂ} (g₁ : IsGroundState (constrained H C V₁) E₁ ψ₁)
    (g₂ : IsGroundState (constrained H C V₂) E₂ ψ₂)
    (h₁ : expect C ψ₁ = (t : ℂ)) (h₂ : expect C ψ₂ = (t : ℂ))
    (hfrac : ¬ IsEigenvalue C (t : ℂ)) : V₁ = V₂ := by
  have split : ∀ (V : ℝ) (ψ : n → ℂ),
      expect (constrained H C V) ψ = expect H ψ + V * expect C ψ := by
    intro V ψ
    simp only [expect, constrained, add_mulVec, smul_mulVec, dotProduct_add,
      dotProduct_smul, smul_eq_mul]
  have e₁ := expect_of_eigen g₁.eig g₁.unit
  have e₂ := expect_of_eigen g₂.eig g₂.unit
  rw [split, h₁] at e₁
  rw [split, h₂] at e₂
  -- each state is a trial state for the other multiplier
  have x₁ : expect (constrained H C V₂) ψ₁ = ((E₁ - V₁ * t + V₂ * t : ℝ) : ℂ) := by
    rw [split, h₁]
    push_cast
    linear_combination e₁
  have x₂ : expect (constrained H C V₁) ψ₂ = ((E₂ - V₂ * t + V₁ * t : ℝ) : ℂ) := by
    rw [split, h₂]
    push_cast
    linear_combination e₂
  obtain ⟨b₁, heig⟩ := variational g₂ g₁.unit x₁
  have b₂ := (variational g₁ g₂.unit x₂).1
  have hE : E₁ - V₁ * t + V₂ * t = E₂ := by linarith
  have b := heig hE
  have a := g₁.eig
  rw [← hE] at b
  simp only [constrained, add_mulVec, smul_mulVec] at a b
  push_cast at b
  -- subtracting the two eigenvalue equations isolates `C`
  have k : ((V₂ : ℂ) - V₁) • (C *ᵥ ψ₁ - (t : ℂ) • ψ₁) = 0 := by
    linear_combination (norm := module) b - a
  rcases smul_eq_zero.mp k with h | h
  · have h' : (V₂ : ℂ) = V₁ := sub_eq_zero.mp h
    exact_mod_cast h'.symm
  · refine absurd ⟨ψ₁, ?_, sub_eq_zero.mp h⟩ hfrac
    intro h0
    simpa [h0] using g₁.unit
```

Both hypotheses on the states and the target matter. An eigenvalue target can be met at many multipliers, as the two-site model below shows. It is also not enough for only one of the two states to be lowest. Take H = diag(0,1,3) and C = diag(0,1,2). The target 1/2 is met by the ground state (1,1,0)/√2 at V = −1, and by the excited state (√3/2,0,1/2) at V = −3/2.

## Two populations in one level fill the interval between them

For the converse direction, C is assumed Hermitian, as an observable is, and u and v are ground states with the same energy, with Cu = au, Cv = bv and a < b. Hermiticity gives

a⟨u,v⟩ = ⟨Cu,v⟩ = ⟨u,Cv⟩ = b⟨u,v⟩,

so ⟨u,v⟩ = 0.

```lean
omit [DecidableEq n] in
/-- Eigenvectors of a Hermitian `C` with different real eigenvalues are orthogonal. -/
theorem populations_orthogonal {C : Matrix n n ℂ} (hC : C.IsHermitian) {a b : ℝ}
    (hab : a ≠ b) {u v : n → ℂ} (hu : C *ᵥ u = (a : ℂ) • u) (hv : C *ᵥ v = (b : ℂ) • v) :
    star u ⬝ᵥ v = 0 := by
  have h : star u ᵥ* C = (a : ℂ) • star u := by
    have h' := congrArg star hu
    rw [star_mulVec, hC.eq, star_smul, Complex.star_def, Complex.conj_ofReal] at h'
    exact h'
  have k := Matrix.dotProduct_mulVec (star u) C v
  rw [h, hv, dotProduct_smul, smul_dotProduct, smul_eq_mul, smul_eq_mul] at k
  have hne : (a : ℂ) - b ≠ 0 := sub_ne_zero.mpr (by exact_mod_cast hab)
  exact (mul_eq_zero.mp (by linear_combination -k :
    ((a : ℂ) - b) * (star u ⬝ᵥ v) = 0)).resolve_left hne
```

Without Hermiticity this orthogonality can fail: the matrix with rows (0,1) and (0,1) has eigenvectors (1,0) and (1,1)/√2 with eigenvalues 0 and 1.

For a ≤ t ≤ b, take φ = xu + yv with

x² = (b − t)/(b − a), y² = (t − a)/(b − a).

Then ⟨φ,φ⟩ = x² + y² = 1 and ⟨φ,Cφ⟩ = ax² + by² = t; these are `s1` and `s2`. The common energy makes φ an eigenvector. With A = H + VC, this reaches every target in [a,b] at one multiplier. The theorem takes the degenerate pair as given and does not find a V at which it occurs.

```lean
/-- If two ground states of `A` with the same energy are eigenvectors of a Hermitian `C` with
eigenvalues `a < b`, every target in `[a, b]` is the population of some ground state of `A`. -/
theorem fractional_target_attained {A C : Matrix n n ℂ} (hC : C.IsHermitian)
    {E a b t : ℝ} {u v : n → ℂ} (gu : IsGroundState A E u) (gv : IsGroundState A E v)
    (hu : C *ᵥ u = (a : ℂ) • u) (hv : C *ᵥ v = (b : ℂ) • v)
    (hab : a < b) (hat : a ≤ t) (htb : t ≤ b) :
    ∃ φ, IsGroundState A E φ ∧ expect C φ = (t : ℂ) := by
  have huv := populations_orthogonal hC hab.ne hu hv
  have hvu := populations_orthogonal hC hab.ne' hv hu
  have hd : 0 < b - a := sub_pos.mpr hab
  -- real amplitudes whose squares are the two weights
  obtain ⟨x, hx⟩ : ∃ x : ℝ, x * x = (b - t) / (b - a) :=
    ⟨_, Real.mul_self_sqrt (div_nonneg (by linarith) hd.le)⟩
  obtain ⟨y, hy⟩ : ∃ y : ℝ, y * y = (t - a) / (b - a) :=
    ⟨_, Real.mul_self_sqrt (div_nonneg (by linarith) hd.le)⟩
  have s1 : x * x + y * y = 1 := by
    rw [hx, hy, ← add_div, div_eq_one_iff_eq hd.ne']
    ring
  have s2 : a * (x * x) + b * (y * y) = t := by
    have hy' : y * y * (b - a) = t - a := by rw [hy, div_mul_cancel₀ _ hd.ne']
    linear_combination a * s1 + hy'
  have c1 : (x : ℂ) * x + y * y = 1 := by exact_mod_cast s1
  have c2 : (a : ℂ) * (x * x) + b * (y * y) = t := by exact_mod_cast s2
  refine ⟨(x : ℂ) • u + (y : ℂ) • v, ⟨?_, ?_, gu.lowest⟩, ?_⟩
  · simp only [star_add, star_smul, add_dotProduct, dotProduct_add, smul_dotProduct,
      dotProduct_smul, gu.unit, gv.unit, huv, hvu, smul_eq_mul, Complex.star_def,
      Complex.conj_ofReal]
    linear_combination c1
  · rw [mulVec_add, mulVec_smul, mulVec_smul, gu.eig, gv.eig]
    module
  · simp only [expect, mulVec_add, mulVec_smul, hu, hv, star_add, star_smul, add_dotProduct,
      dotProduct_add, smul_dotProduct, dotProduct_smul, gu.unit, gv.unit, huv, hvu,
      smul_eq_mul, Complex.star_def, Complex.conj_ofReal]
    linear_combination c2
```

## One electron on two decoupled sites

Let the site energies be ε₁ and ε₂, and let C count the electron on the first site. Lean numbers the components from 0, so ψ₀ is the amplitude on the first site.

```lean
/-- One electron on two decoupled sites with energies `ε₁` and `ε₂`. -/
def siteH (ε₁ ε₂ : ℝ) : Matrix (Fin 2) (Fin 2) ℂ := !![(ε₁ : ℂ), 0; 0, (ε₂ : ℂ)]

/-- The electron number of the first site. -/
def siteC : Matrix (Fin 2) (Fin 2) ℂ := !![1, 0; 0, 0]
```

Here H + VC = diag(ε₁ + V, ε₂). For V < ε₂ − ε₁, subtracting the energy ε₁ + V leaves diag(0, ε₂ − ε₁ − V), which is positive semidefinite. Its positive second entry forces any other solution to vanish on the second site. The ground state (1,0) is therefore nondegenerate, and its population is 1 at every such V.

```lean
/-- For two decoupled sites `H` and `C` commute, and for `V < ε₂ - ε₁` the state on the first
site is a nondegenerate ground state of `H + V C`. -/
theorem nondegenerate_population_witness {ε₁ ε₂ V : ℝ} (hV : V < ε₂ - ε₁) :
    Commute (siteH ε₁ ε₂) siteC ∧
    IsGroundState (constrained (siteH ε₁ ε₂) siteC V) (ε₁ + V) ![1, 0] ∧
    IsNondegenerate (constrained (siteH ε₁ ε₂) siteC V) (ε₁ + V) ![1, 0] := by
  refine ⟨?_, ⟨?_, ?_, ?_⟩, ?_⟩
  · change siteH ε₁ ε₂ * siteC = siteC * siteH ε₁ ε₂
    ext i j
    fin_cases i <;> fin_cases j <;> simp [siteH, siteC, Matrix.mul_apply, Fin.sum_univ_succ]
  · simp [dotProduct, Fin.sum_univ_succ]
  · ext i
    fin_cases i <;> simp [constrained, siteH, siteC, mulVec, dotProduct, Fin.sum_univ_succ]
  · have hd : constrained (siteH ε₁ ε₂) siteC V - ((ε₁ + V : ℝ) : ℂ) • 1
        = Matrix.diagonal ![0, ((ε₂ - (ε₁ + V) : ℝ) : ℂ)] := by
      ext i j
      fin_cases i <;> fin_cases j <;> simp [constrained, siteH, siteC]
    rw [hd, Matrix.posSemidef_diagonal_iff]
    intro i
    fin_cases i
    · simp
    · change (0 : ℂ) ≤ ((ε₂ - (ε₁ + V) : ℝ) : ℂ)
      have h : (0 : ℝ) ≤ ε₂ - (ε₁ + V) := by linarith
      exact_mod_cast h
  · intro φ h
    have h1 : (ε₂ : ℂ) * φ 1 = ((ε₁ + V : ℝ) : ℂ) * φ 1 := by
      simpa [constrained, siteH, siteC, mulVec, dotProduct, Fin.sum_univ_succ]
        using congrFun h 1
    have hne : (ε₂ : ℂ) - ((ε₁ + V : ℝ) : ℂ) ≠ 0 :=
      sub_ne_zero.mpr (by exact_mod_cast (by linarith : ε₁ + V < ε₂).ne')
    have h0 : φ 1 = 0 := (mul_eq_zero.mp (by linear_combination h1 :
      ((ε₂ : ℂ) - ((ε₁ + V : ℝ) : ℂ)) * φ 1 = 0)).resolve_left hne
    refine ⟨φ 0, ?_⟩
    ext i
    fin_cases i <;> simp [h0]
```

At V = ε₂ − ε₁ the matrix is ε₂ times the identity. Every unit vector is then a ground state, with population |ψ₀|².

```lean
/-- For two decoupled sites at `V = ε₂ - ε₁`, every unit vector `ψ` is a ground state of
`H + V C`, and its population on the first site is `|ψ₀|²`. -/
theorem two_site_critical (ε₁ ε₂ : ℝ) {ψ : Fin 2 → ℂ} (hψ : star ψ ⬝ᵥ ψ = 1) :
    IsGroundState (constrained (siteH ε₁ ε₂) siteC (ε₂ - ε₁)) ε₂ ψ ∧
      expect siteC ψ = (Complex.normSq (ψ 0) : ℂ) := by
  have hd : constrained (siteH ε₁ ε₂) siteC (ε₂ - ε₁) = (ε₂ : ℂ) • 1 := by
    ext i j
    fin_cases i <;> fin_cases j <;> simp [constrained, siteH, siteC]
  refine ⟨⟨hψ, ?_, ?_⟩, ?_⟩
  · rw [hd, smul_mulVec, one_mulVec]
  · rw [hd, sub_self]
    exact Matrix.PosSemidef.zero
  · simp [expect, siteC, mulVec, dotProduct, Fin.sum_univ_succ, Complex.normSq_eq_conj_mul_self]

end

end FractionalFragmentTargets
```

Take ε₁ = 1, ε₂ = 3 and the target 1/4. At V = 1 the matrix is diag(2,3) and the population is 1. At V = 2 it is diag(3,3), and ψ = (1/2, √3/2) meets the target. The second state is

χ = Cψ − ψ/4 = (3/8, −√3/8),

or (√3/2, −1/2) after normalisation. It is orthogonal to ψ and also has energy 3.

The smallest space that contains a unit vector is one-dimensional. There C is a single number c, every unit vector has population c, and no other target can be met at any V.

```lean
#print axioms FractionalFragmentTargets.nondegenerate_population
-- 'FractionalFragmentTargets.nondegenerate_population' depends on axioms: [propext, Classical.choice, Quot.sound]
#print axioms FractionalFragmentTargets.fractional_multiplier_unique
-- 'FractionalFragmentTargets.fractional_multiplier_unique' depends on axioms: [propext, Classical.choice, Quot.sound]
#print axioms FractionalFragmentTargets.fractional_target_attained
-- 'FractionalFragmentTargets.fractional_target_attained' depends on axioms: [propext, Classical.choice, Quot.sound]
#print axioms FractionalFragmentTargets.two_site_critical
-- 'FractionalFragmentTargets.two_site_critical' depends on axioms: [propext, Classical.choice, Quot.sound]
```
